import Mathlib

/-!
# Dependence of the DFT+U energy on U in a two-level channel model

The Dudarev DFT+U energy is E₀ + U·P, with penalty P = ½ΣTr[n(1−n)] summed over sites and spins; lam is an eigenvalue of an occupation matrix n, and uu is the effective U. In a model channel, one electron is shared between a d orbital and an oxygen-like orbital: dd is the d-level offset Δ, and tt is the hopping t (off-diagonal Hamiltonian element −t). The angle th is θ, with d occupation sin²(θ/2). With the off-diagonal density-matrix element optimised, the channel energy en is ε(θ) = Δ(1−cosθ)/2 − t·sinθ + U·sin²θ/8, and the channel penalty pp is sin²θ/8. The symbol ub is u(θ) = 4t/sinθ − 2Δ/cosθ. The σ channels have Δ > 0. The π channel has Δ = 0 and energy −ty + Uy²/8, where y = sinθ; the vertex y = 4t/U is admissible for U ≥ 4t.
-/

open Real

namespace DependenceOfTheDftUEnergy

/-- For a positive occupation eigenvalue λ, its term λ(1−λ) in Tr[n(1−n)] equals 1/4 − (λ − 1/2)². -/
theorem eigenvalue_penalty_term_completed_square (lam : ℝ) (hlam : 0 < lam) :
    lam * (1 - lam) = 1 / 4 - (lam - 1 / 2) ^ 2 := by
  ring

/-- For positive U and t, the π-channel energy −ty + Uy²/8 takes the value −2t²/U at y = 4t/U. -/
theorem pi_channel_energy_at_vertex (uu tt : ℝ) (huu : 0 < uu) (htt : 0 < tt) :
    (-tt) * (4 * tt / uu) + uu * (4 * tt / uu) ^ 2 / 8 = (-2) * tt ^ 2 / uu := by
  field_simp
  ring

/-- For positive U and t, the derivative of the vertex energy −2t²/U with respect to U equals the channel penalty y²/8 at y = 4t/U. -/
theorem pi_channel_vertex_energy_slope_eq_penalty (uu tt : ℝ) (huu : 0 < uu) (htt : 0 < tt) :
    deriv (fun uu ↦ (-2) * tt ^ 2 / uu) uu = (4 * tt / uu) ^ 2 / 8 := by
  have hder : HasDerivAt (fun uu ↦ (-2) * tt ^ 2 / uu) _ uu :=
    (hasDerivAt_const _ ((-2) * tt ^ 2)).fun_div (hasDerivAt_id' _) (by positivity)
  rw [hder.deriv]
  ring

/-- For positive θ, U, Δ and t, the σ-channel energies at θ and π − θ differ by ε(θ) − ε(π − θ) = −Δ·cosθ. -/
theorem sigma_channel_energy_difference_of_supplementary_angles (th uu dd tt en : ℝ) (hth : 0 < th) (huu : 0 < uu) (hdd : 0 < dd) (htt : 0 < tt)
    (een : en = dd * (1 - cos th) / 2 - tt * sin th + uu * (sin th) ^ 2 / 8) :
    en - (dd * (1 - cos (π - th)) / 2 - tt * sin (π - th) + uu * (sin (π - th)) ^ 2 / 8) = (-dd) * cos th := by
  subst een
  simp
  ring

/-- For positive θ, U, Δ and t, with sinθ and cosθ nonzero, the derivative of the σ-channel energy with respect to θ at fixed U is (sinθ·cosθ/4)·(U − u(θ)). -/
theorem sigma_channel_energy_angle_derivative (th uu dd tt ub : ℝ) (hth : 0 < th) (huu : 0 < uu) (hdd : 0 < dd) (htt : 0 < tt)
    (hne : sin th ≠ 0) (hne1 : cos th ≠ 0) (eub : ub = 4 * tt / sin th - 2 * dd / cos th) :
    deriv (fun th ↦ dd * (1 - cos th) / 2 - tt * sin th + uu * (sin th) ^ 2 / 8) th = sin th * cos th / 4 * (uu - ub) := by
  subst eub
  have hder : HasDerivAt (fun th ↦ dd * (1 - cos th) / 2 - tt * sin th + uu * (sin th) ^ 2 / 8) _ th :=
    (((((hasDerivAt_id' _).cos.const_sub 1).const_mul dd).div_const 2).fun_sub ((hasDerivAt_id' _).sin.const_mul tt)).fun_add ((((hasDerivAt_id' _).sin.fun_pow 2).const_mul uu).div_const 8)
  rw [hder.deriv]
  field_simp
  ring

/-- Along the stationary branch U = u(θ), the total derivative of the σ-channel energy with respect to θ equals the channel penalty sin²θ/8 times du/dθ. This holds for positive θ, Δ and t, with sinθ and cosθ nonzero. -/
theorem sigma_channel_energy_derivative_along_stationary_branch (th dd tt pp : ℝ) (hth : 0 < th) (hdd : 0 < dd) (htt : 0 < tt) (hne : sin th ≠ 0)
    (hne1 : cos th ≠ 0) (epp : pp = (sin th) ^ 2 / 8) :
    deriv (fun th ↦ dd * (1 - cos th) / 2 - tt * sin th + (4 * tt / sin th - 2 * dd / cos th) * (sin th) ^ 2 / 8) th = pp * deriv (fun th ↦ 4 * tt / sin th - 2 * dd / cos th) th := by
  subst epp
  have hder1 : HasDerivAt (fun th ↦ dd * (1 - cos th) / 2 - tt * sin th + (4 * tt / sin th - 2 * dd / cos th) * (sin th) ^ 2 / 8) _ th :=
    (((((hasDerivAt_id' _).cos.const_sub 1).const_mul dd).div_const 2).fun_sub ((hasDerivAt_id' _).sin.const_mul tt)).fun_add (((((hasDerivAt_const _ (4 * tt)).fun_div (hasDerivAt_id' _).sin hne).fun_sub ((hasDerivAt_const _ (2 * dd)).fun_div (hasDerivAt_id' _).cos hne1)).fun_mul ((hasDerivAt_id' _).sin.fun_pow 2)).div_const 8)
  have hder2 : HasDerivAt (fun th ↦ 4 * tt / sin th - 2 * dd / cos th) _ th :=
    ((hasDerivAt_const _ (4 * tt)).fun_div (hasDerivAt_id' _).sin hne).fun_sub ((hasDerivAt_const _ (2 * dd)).fun_div (hasDerivAt_id' _).cos hne1)
  rw [hder1.deriv, hder2.deriv]
  field_simp
  ring

end DependenceOfTheDftUEnergy
